import Mathlib

/-!
# Electron flux in the linearly graded base of a bipolar transistor

The neutral base of an npn heterojunction bipolar transistor has thickness W, and x is the distance from its emitter side. The bandgap falls linearly by ΔE across the base, and k = ΔE/(k_B T). Flow is steady and one-dimensional, without recombination or hole current. Electrons are nondegenerate. The hole density, the densities of states and the electron diffusion coefficient D are uniform. For electron density n, the drift-diffusion flux is then D(k n/W − dn/dx), an expression taken as given here.

G is the number of electrons crossing unit area per unit time towards the collector. nn is the electron density at x under fast collection, n(W) = 0. nv is the density at x when electrons leave with finite mean velocity v, n(W) = G/v. The quantities x, k, W, D, G and v are positive.
-/

open Real

namespace ElectronFluxInTheLinearlyGraded

/-- For the fast-collection density profile n(x) = (GW/(kD))·(1 − exp[−k(1 − x/W)]), the drift-diffusion flux D(k n/W − dn/dx) equals G at every x > 0. -/
theorem fast_collection_profile_carries_constant_flux (x k W D G nn : ℝ) (hx : 0 < x) (hk : 0 < k) (hW : 0 < W) (hD : 0 < D) (hG : 0 < G)
    (enn : nn = G * W / (k * D) * (1 - exp ((-k) * (1 - x / W)))) :
    D * (k * nn / W - deriv (fun x ↦ G * W / (k * D) * (1 - exp ((-k) * (1 - x / W)))) x) = G := by
  subst enn
  have hder : HasDerivAt (fun x ↦ G * W / (k * D) * (1 - exp ((-k) * (1 - x / W)))) _ x :=
    (((((hasDerivAt_id' _).div_const W).const_sub 1).const_mul (-k)).exp.const_sub 1).const_mul (G * W / (k * D))
  rw [hder.deriv]
  field_simp
  ring

/-- For the density profile with finite exit velocity v, which is the fast-collection profile plus (G/v)·exp[−k(1 − x/W)], the drift-diffusion flux D(k n/W − dn/dx) also equals G at every x > 0. -/
theorem finite_exit_velocity_profile_carries_constant_flux (x k W D G v nn nv : ℝ) (hx : 0 < x) (hk : 0 < k) (hW : 0 < W) (hD : 0 < D) (hG : 0 < G)
    (hv : 0 < v) (enn : nn = G * W / (k * D) * (1 - exp ((-k) * (1 - x / W))))
    (env : nv = nn + G / v * exp ((-k) * (1 - x / W))) :
    D * (k * nv / W - deriv (fun x ↦ G * W / (k * D) * (1 - exp ((-k) * (1 - x / W))) + G / v * exp ((-k) * (1 - x / W))) x) = G := by
  subst env enn
  have hder : HasDerivAt (fun x ↦ G * W / (k * D) * (1 - exp ((-k) * (1 - x / W))) + G / v * exp ((-k) * (1 - x / W))) _ x :=
    ((((((hasDerivAt_id' _).div_const W).const_sub 1).const_mul (-k)).exp.const_sub 1).const_mul (G * W / (k * D))).fun_add (((((hasDerivAt_id' _).div_const W).const_sub 1).const_mul (-k)).exp.const_mul (G / v))
  rw [hder.deriv]
  field_simp
  ring

end ElectronFluxInTheLinearlyGraded
